import Mathlib

/-!
# Dishing and dielectric loss in a polished copper pad array

An array of copper pads in a dielectric, flat at time t = 0, is polished at constant mean pressure. Each material's removal rate is proportional to its local pressure. The pressure on the dielectric exceeds that on the copper by a constant stiffness times the recess d, the height of the dielectric surface above the copper surface.

Copper covers the constant area fraction f. At the mean pressure, copper is removed at the rate vm and the dielectric at vo. The length s is the mean pressure divided by the stiffness. Further, D = (1 − f)·vm + f·vo, tau = s/D is the time constant of the dishing, and Rs = vm·vo/D is the steady removal rate. At time t the recess is d = (vm − vo)·tau·(1 − exp(−t/tau)), and the dielectric thickness removed since t = 0 is Es = Rs·t − (Rs − vo)·tau·(1 − exp(−t/tau)).
-/

open Real

namespace DishingAndDielectricLossInA

/-- The time derivative of the exponential recess equals the copper removal rate minus the dielectric removal rate at that recess. -/
theorem recess_growth_eq_copper_rate_sub_dielectric_rate (f vm vo s t D tau d : ℝ) (hf : 0 < f) (hvm : 0 < vm) (hvo : 0 < vo) (hs : 0 < s)
    (ht : 0 < t) (hne : D ≠ 0) (hne1 : tau ≠ 0) (hne2 : (1 - f) * vm + f * vo ≠ 0)
    (hne3 : s / ((1 - f) * vm + f * vo) ≠ 0) (eD : D = (1 - f) * vm + f * vo)
    (etau : tau = s / D) (ed : d = (vm - vo) * tau * (1 - exp ((-t) / tau))) :
    deriv (fun t ↦ (vm - vo) * (s / ((1 - f) * vm + f * vo)) * (1 - exp ((-t) / (s / ((1 - f) * vm + f * vo))))) t = vm * (1 - (1 - f) * d / s) - vo * (1 + f * d / s) := by
  subst ed etau eD
  have hder : HasDerivAt (fun t ↦ (vm - vo) * (s / ((1 - f) * vm + f * vo)) * (1 - exp ((-t) / (s / ((1 - f) * vm + f * vo))))) _ t :=
    (((hasDerivAt_id' _).fun_neg.div_const (s / ((1 - f) * vm + f * vo))).exp.const_sub 1).const_mul ((vm - vo) * (s / ((1 - f) * vm + f * vo)))
  rw [hder.deriv]
  grind

/-- At the steady recess (vm − vo)·tau, the dielectric is removed at the rate Rs. -/
theorem dielectric_rate_at_steady_recess (f vm vo s D Rs tau : ℝ) (hf : 0 < f) (hvm : 0 < vm) (hvo : 0 < vo) (hs : 0 < s)
    (hne : D ≠ 0) (eD : D = (1 - f) * vm + f * vo) (eRs : Rs = vm * vo / D)
    (etau : tau = s / D) :
    vo * (1 + f * (vm - vo) * tau / s) = Rs := by
  subst etau eRs eD
  grind

/-- At the steady recess (vm − vo)·tau, the copper is removed at the rate Rs. -/
theorem copper_rate_at_steady_recess (f vm vo s D Rs tau : ℝ) (hf : 0 < f) (hvm : 0 < vm) (hvo : 0 < vo) (hs : 0 < s)
    (hne : D ≠ 0) (eD : D = (1 - f) * vm + f * vo) (eRs : Rs = vm * vo / D)
    (etau : tau = s / D) :
    vm * (1 - (1 - f) * (vm - vo) * tau / s) = Rs := by
  subst etau eRs eD
  grind

/-- The steady removal rate is the harmonic mean of the copper and dielectric rates at the mean pressure, weighted by their area fractions. -/
theorem steady_rate_eq_weighted_harmonic_mean (f vm vo D Rs : ℝ) (hf : 0 < f) (hvm : 0 < vm) (hvo : 0 < vo) (hne : D ≠ 0)
    (hne1 : f / vm + (1 - f) / vo ≠ 0) (eD : D = (1 - f) * vm + f * vo)
    (eRs : Rs = vm * vo / D) :
    1 / (f / vm + (1 - f) / vo) = Rs := by
  subst eRs eD
  field_simp
  ring

/-- The steady removal rate differs from the dielectric rate at the mean pressure by f·vo·(vm − vo)/D. -/
theorem steady_rate_sub_blanket_dielectric_rate (f vm vo D Rs : ℝ) (hf : 0 < f) (hvm : 0 < vm) (hvo : 0 < vo) (hne : D ≠ 0)
    (eD : D = (1 - f) * vm + f * vo) (eRs : Rs = vm * vo / D) :
    Rs - vo = f * vo * (vm - vo) / D := by
  subst eRs eD
  grind

/-- With the exponential recess, the dielectric removal rate at time t is Rs − (Rs − vo)·exp(−t/tau). -/
theorem dielectric_rate_during_transient (f vm vo s t D Rs tau d : ℝ) (hf : 0 < f) (hvm : 0 < vm) (hvo : 0 < vo) (hs : 0 < s)
    (ht : 0 < t) (hne : D ≠ 0) (hne1 : tau ≠ 0) (eD : D = (1 - f) * vm + f * vo)
    (eRs : Rs = vm * vo / D) (etau : tau = s / D)
    (ed : d = (vm - vo) * tau * (1 - exp ((-t) / tau))) :
    vo * (1 + f * d / s) = Rs - (Rs - vo) * exp ((-t) / tau) := by
  subst ed etau eRs eD
  grind

/-- The dielectric thickness removed by time t, when the recess is d, equals Rs·(t − f·d/vm). -/
theorem dielectric_loss_from_recess (f vm vo s t D Rs tau Es d : ℝ) (hf : 0 < f) (hvm : 0 < vm) (hvo : 0 < vo) (hs : 0 < s)
    (ht : 0 < t) (hne : D ≠ 0) (hne1 : tau ≠ 0) (eD : D = (1 - f) * vm + f * vo)
    (eRs : Rs = vm * vo / D) (etau : tau = s / D)
    (eEs : Es = Rs * t - (Rs - vo) * tau * (1 - exp ((-t) / tau)))
    (ed : d = (vm - vo) * tau * (1 - exp ((-t) / tau))) :
    Es = Rs * (t - f * d / vm) := by
  subst ed eEs etau eRs eD
  grind

end DishingAndDielectricLossInA
